import Mathlib

/-!
# Sample size for wafer inspection: slope of the detection delay and the single-wafer threshold

During an arcing excursion in a plasma etch tool, each wafer is marked independently with probability qq. Lots are selected at random, and n wafers of each selected lot are scanned without error. Setting up a lot costs h wafer-scans. The average inspection capacity C, in scans per unit time, fixes the fraction of lots selected. The mean detection delay is then F/C, with F = (h + n)/(1 − (1 − qq)ⁿ).

With g = −ln(1 − qq), x = gn is the scaled sample size, treated as continuous, and aa = gh is the scaled setup cost. The scaled delay is Φ = gF = (aa + x)/(1 − exp(−x)).

For whole wafers, samples of n and n + 1 give equal delays when h equals the threshold hₙ = ((1 − qq)⁻ⁿ − 1)/qq − n.
-/

open Real

namespace SampleSizeForWaferInspectionSlope

/-- For positive scaled sample size x and scaled setup cost aa, the derivative of the scaled delay Φ = (aa + x)/(1 − exp(−x)) with respect to x is exp(−x)(exp(x) − 1 − x − aa)/(1 − exp(−x))². -/
theorem deriv_scaled_delay_wrt_scaled_sample_size (x aa : ℝ) (hx : 0 < x) (haa : 0 < aa) (hne : 1 - exp (-x) ≠ 0)
    (hne1 : (1 - exp (-x)) ^ 2 ≠ 0) :
    deriv (fun x ↦ (aa + x) / (1 - exp (-x))) x = exp (-x) * (exp x - 1 - x - aa) / (1 - exp (-x)) ^ 2 := by
  have hder : HasDerivAt (fun x ↦ (aa + x) / (1 - exp (-x))) _ x :=
    ((hasDerivAt_id' _).const_add aa).fun_div ((hasDerivAt_id' _).fun_neg.exp.const_sub 1) hne
  rw [hder.deriv]
  simp only [Real.exp_add, Real.exp_sub, Real.exp_neg]
  field_simp
  ring

/-- The setup-cost threshold between samples of one and two wafers, h₁ = (1/(1 − qq) − 1)/qq − 1, equals qq/(1 − qq), the odds that a wafer is marked. -/
theorem single_wafer_threshold_eq_marking_odds (qq : ℝ) (hqq : 0 < qq) (hne : 1 - qq ≠ 0) :
    (1 / (1 - qq) - 1) / qq - 1 = qq / (1 - qq) := by
  field_simp
  ring

end SampleSizeForWaferInspectionSlope
